import Mathlib

/-!
# Error of the synergy in a cyclic etch of amorphous carbon

Amorphous carbon is etched in cycles of an oxygen step and an argon-ion step. G is the true thickness removed per complete cycle; a and b are the true thicknesses removed per cycle by oxygen alone and by argon ions alone, at the same doses. The true synergy is S0 = 1 − (a + b)/G. The measured losses are a + x, b + y and G + z, with errors x, y and z, and they give the measured synergy S1. A scale error ep common to all three runs multiplies each loss by 1 + ep.

For the variance, the errors are independent with zero mean, and the leading order is taken. The standard deviations per cycle from thickness readings are ua, ub and ug for a, b and G. The relative standard deviation from run to run is r, the same for all three losses.
-/

open Real

namespace ErrorOfTheSynergyInA

/-- For positive errors x, y and z, the measured synergy minus the true synergy is exactly ((1 − S0)z − x − y)/(G + z). -/
theorem synergy_deviation_from_measurement_errors (a b G x y z S0 S1 : ℝ) (ha : 0 < a) (hb : 0 < b) (hG : 0 < G) (hx : 0 < x) (hy : 0 < y)
    (hz : 0 < z) (eS0 : S0 = 1 - (a + b) / G) (eS1 : S1 = 1 - (a + b + x + y) / (G + z)) :
    S1 - S0 = ((1 - S0) * z - x - y) / (G + z) := by
  subst eS1 eS0
  field_simp
  ring

/-- A positive relative scale error shared by all three losses per cycle leaves the synergy unchanged. -/
theorem synergy_unchanged_by_common_scale_error (a b G ep S0 : ℝ) (ha : 0 < a) (hb : 0 < b) (hG : 0 < G) (hep : 0 < ep)
    (eS0 : S0 = 1 - (a + b) / G) :
    1 - (a + b + ep * a + ep * b) / (G + ep * G) = S0 := by
  subst eS0
  field_simp
  ring

/-- The leading-order variance expression for the synergy, with reading and run-to-run contributions for each loss, equals a sum of reading terms and a single run-to-run term r²(a² + b² + (a + b)²), all divided by G². -/
theorem synergy_variance_split_into_reading_and_run_terms (a b G ua ub ug r S0 : ℝ) (ha : 0 < a) (hb : 0 < b) (hG : 0 < G) (hua : 0 < ua)
    (hub : 0 < ub) (hug : 0 < ug) (hr : 0 < r) (eS0 : S0 = 1 - (a + b) / G) :
    (ua ^ 2 + r ^ 2 * a ^ 2 + ub ^ 2 + r ^ 2 * b ^ 2 + (1 - S0) ^ 2 * (ug ^ 2 + r ^ 2 * G ^ 2)) / G ^ 2 = (ua ^ 2 + ub ^ 2 + (1 - S0) ^ 2 * ug ^ 2 + r ^ 2 * (a ^ 2 + b ^ 2 + (a + b) ^ 2)) / G ^ 2 := by
  subst eS0
  field_simp
  ring

/-- Twice the sum of the squared control losses, minus the square of their sum, equals the square of their difference. -/
theorem twice_sum_of_squares_sub_square_of_sum_of_control_losses (a b : ℝ) (ha : 0 < a) (hb : 0 < b) :
    2 * (a ^ 2 + b ^ 2) - (a + b) ^ 2 = (a - b) ^ 2 := by
  ring

end ErrorOfTheSynergyInA
